import Mathlib

/-!
# Hydrogen regeneration time of a non-evaporable getter

A getter of mass Ms, at constant thermal energy kT = k_B·T, releases ideal H₂ gas, pumped away at constant net speed Ss. Premises: uniform content, equilibrium with the gas, no back-pressure, negligible hydrogen share in the gas. The content q = n·kT/(2·Ms), for n dissolved atoms, falls from xi to xf; tau is the elapsed time.

The first route assumes Sieverts' law, pressure P = Ks·q², and the balance Ms·dq/dtau = −Ss·P.

The second counts atoms, noninteracting on sparsely occupied sites: Zs is one dissolved atom's partition function over all sites, zet one molecule's partition function per volume. With N ≈ n atoms in the housing, N large, P = kT·zet·N²/Zs², and molecules leave at rate λ·N(N−1), λ = Ss·zet/Zs². In the pair count, x is N and y the number of gas molecules; in the pressure formula, x is q.
-/

open Real

namespace HydrogenRegenerationTimeOfANon

/-- The content q(tau) = xi/(1 + Ss·Ks·xi·tau/Ms) satisfies the balance Ms·dq/dtau = −Ss·Ks·q² at every positive time. -/
theorem content_history_satisfies_throughput_balance (xi Ms Ss Ks tau : ℝ) (hxi : 0 < xi) (hMs : 0 < Ms) (hSs : 0 < Ss) (hKs : 0 < Ks)
    (htau : 0 < tau) :
    Ms * deriv (fun tau ↦ xi / (1 + Ss * Ks * xi * tau / Ms)) tau = (-Ss) * Ks * (xi / (1 + Ss * Ks * xi * tau / Ms)) ^ 2 := by
  have hder : HasDerivAt (fun tau ↦ xi / (1 + Ss * Ks * xi * tau / Ms)) _ tau :=
    (hasDerivAt_const _ xi).fun_div ((((hasDerivAt_id' _).const_mul (Ss * Ks * xi)).div_const Ms).const_add 1) (by positivity)
  rw [hder.deriv]
  field_simp
  ring

/-- Along this content history, 1/√P = (1 + Ss·Ks·xi·tau/Ms)/(√Ks·xi) has the constant time derivative Ss·√Ks/Ms. -/
theorem inverse_sqrt_pressure_has_constant_slope (xi Ms Ss Ks tau : ℝ) (hxi : 0 < xi) (hMs : 0 < Ms) (hSs : 0 < Ss) (hKs : 0 < Ks)
    (htau : 0 < tau) :
    deriv (fun tau ↦ (1 + Ss * Ks * xi * tau / Ms) / (√Ks * xi)) tau = Ss * √Ks / Ms := by
  have hder : HasDerivAt (fun tau ↦ (1 + Ss * Ks * xi * tau / Ms) / (√Ks * xi)) _ tau :=
    ((((hasDerivAt_id' _).const_mul (Ss * Ks * xi)).div_const Ms).const_add 1).div_const (√Ks * xi)
  rw [hder.deriv]
  grind

/-- With x atoms in all and y gas molecules, n = x − 2y atoms are dissolved. The number n(n − 1) of ordered pairs of dissolved atoms expands to x(x − 1) − 4xy + 2y + 4y². -/
theorem dissolved_pair_count_expansion (x y : ℝ) (hx : 0 < x) (hy : 0 < y) :
    (x - 2 * y) * (x - 2 * y - 1) = x * (x - 1) - 4 * x * y + 2 * y + 4 * y ^ 2 := by
  ring

/-- Substituting the atom number N = 2·Ms·x/kT, for content x, into the pressure kT·zet·N²/Zs² gives K·x², with the Sieverts coefficient K = 4·Ms²·zet/(kT·Zs²). -/
theorem pressure_from_atom_count_takes_sieverts_form (x Ms kT zet Zs : ℝ) (hx : 0 < x) (hMs : 0 < Ms) (hkT : 0 < kT) (hzet : 0 < zet)
    (hZs : 0 < Zs) :
    kT * zet / Zs ^ 2 * (2 * Ms * x / kT) ^ 2 = 4 * Ms ^ 2 * zet / (kT * Zs ^ 2) * x ^ 2 := by
  field_simp
  ring

/-- The expression (1/(2λ))·(1/N_f − 1/N_i), with λ = Ss·zet/Zs² and the atom numbers N_f = 2·Ms·xf/kT and N_i = 2·Ms·xi/kT, equals the regeneration time Ms/(Ss·K)·(1/xf − 1/xi), where K = 4·Ms²·zet/(kT·Zs²). -/
theorem regeneration_time_from_atom_numbers_to_contents (xi xf Ms Ss kT zet Zs : ℝ) (hxi : 0 < xi) (hxf : 0 < xf) (hMs : 0 < Ms) (hSs : 0 < Ss)
    (hkT : 0 < kT) (hzet : 0 < zet) (hZs : 0 < Zs) :
    Zs ^ 2 / (2 * Ss * zet) * (kT / (2 * Ms * xf) - kT / (2 * Ms * xi)) = Ms / (Ss * 4 * Ms ^ 2 * zet / (kT * Zs ^ 2)) * (1 / xf - 1 / xi) := by
  field_simp
  ring

end HydrogenRegenerationTimeOfANon
